import Mathlib

/-!
# Surface energy lines of GaAs(001) reconstructions as functions of the gallium chemical potential

A GaAs(001) surface at fixed temperature is in equilibrium with its bulk, so the chemical potentials of Ga (muG) and As sum to gb, the bulk free energy per formula unit. gGa and gAs are the condensed elements' free energies per atom; D = gGa + gAs − gb; x and y are values of muG − gGa. A reconstruction has free energy Fs and atom numbers NGa, NAs (half a slab, one cell of area Sc), all independent of muG. Its surface energy is (Fs − muG·NGa − (gb − muG)·NAs)/Sc. q counts added bulk formula units. Reconstructions i, j have surface energies bi, bj at muG = gGa and gallium excesses per area si, sj; lam is a weight. The vapour is ideal As₂ at pressure p, with pₛ its value over condensed arsenic; kt is Boltzmann's constant times temperature.
-/

open Real

namespace SurfaceEnergyLinesOfGaasReconstructions

/-- When the gallium chemical potential is gGa + x, the arsenic chemical potential measured from gAs equals −D − x. -/
theorem arsenic_potential_relative_to_condensed_arsenic (x gb gGa gAs : ℝ) :
    gb - (gGa + x) - gAs = (-(gGa + gAs - gb)) - x := by
  ring

/-- At gallium chemical potential gGa + x, the surface energy of a reconstruction equals (Fs − NAs·gb − (NGa − NAs)·gGa)/Sc minus x times the gallium excess per area, (NGa − NAs)/Sc. -/
theorem surface_energy_is_straight_line_in_gallium_potential (x Fs gb gGa NGa NAs Sc : ℝ) (hNGa : 0 < NGa) (hNAs : 0 < NAs) (hSc : 0 < Sc) :
    (Fs - (gGa + x) * NGa - (gb - (gGa + x)) * NAs) / Sc = (Fs - NAs * gb - (NGa - NAs) * gGa) / Sc - (NGa - NAs) / Sc * x := by
  ring

/-- The derivative of a reconstruction's surface energy with respect to the gallium chemical potential muG is −(NGa − NAs)/Sc. -/
theorem surface_energy_slope_is_minus_gallium_excess_per_area (Fs gb muG NGa NAs Sc : ℝ) (hNGa : 0 < NGa) (hNAs : 0 < NAs) (hSc : 0 < Sc) :
    deriv (fun muG ↦ (Fs - muG * NGa - (gb - muG) * NAs) / Sc) muG = (-(NGa - NAs)) / Sc := by
  have hder : HasDerivAt (fun muG ↦ (Fs - muG * NGa - (gb - muG) * NAs) / Sc) _ muG :=
    ((((hasDerivAt_id' _).mul_const NGa).const_sub Fs).fun_sub (((hasDerivAt_id' _).const_sub gb).mul_const NAs)).div_const Sc
  rw [hder.deriv]
  ring

/-- If q bulk formula units are added, raising the free energy by q·gb and each atom number by q, the derivative of the surface energy with respect to q is zero. -/
theorem surface_energy_independent_of_slab_thickness (Fs gb muG NGa NAs Sc q : ℝ) (hNGa : 0 < NGa) (hNAs : 0 < NAs) (hSc : 0 < Sc)
    (hq : 0 < q) :
    deriv (fun q ↦ (Fs + q * gb - muG * (NGa + q) - (gb - muG) * (NAs + q)) / Sc) q = 0 := by
  have hder : HasDerivAt (fun q ↦ (Fs + q * gb - muG * (NGa + q) - (gb - muG) * (NAs + q)) / Sc) _ q :=
    (((((hasDerivAt_id' _).mul_const gb).const_add Fs).fun_sub (((hasDerivAt_id' _).const_add NGa).const_mul muG)).fun_sub (((hasDerivAt_id' _).const_add NAs).const_mul (gb - muG))).div_const Sc
  rw [hder.deriv]
  ring

/-- The surface energy of reconstruction i at lam·x + (1 − lam)·y equals lam times its value at x plus (1 − lam) times its value at y. -/
theorem surface_energy_line_preserves_weighted_mean (x y bi si lam : ℝ) (hlam : 0 < lam) :
    bi - si * (lam * x + (1 - lam) * y) = lam * (bi - si * x) + (1 - lam) * (bi - si * y) := by
  ring

/-- The surface energy of j minus that of i at x, added to the surface energy of i minus that of j at y, equals (sj − si)(y − x). The intercepts bi and bj cancel. -/
theorem sum_of_surface_energy_gaps_eq_excess_change_times_potential_change (x y bi bj si sj : ℝ) :
    bj - sj * x - (bi - si * x) + (bi - si * y - (bj - sj * y)) = (sj - si) * (y - x) := by
  ring

/-- Inserting ln(p/pₛ) = −2(x + D)/kt into the arsenic chemical potential gAs + kt·ln(p/pₛ)/2 gives, through equilibrium with the bulk, a gallium chemical potential that differs from gGa by x. -/
theorem arsenic_pressure_formula_recovers_gallium_potential (x gb gGa gAs kt : ℝ) (hkt : 0 < kt) :
    gb - (gAs + kt * ((-2) * (x + gGa + gAs - gb) / kt) / 2) - gGa = x := by
  field_simp
  ring

end SurfaceEnergyLinesOfGaasReconstructions
